import Mathlib

/-!
# Slater–Pauling electron counting for the moment of Ni–Cu

Consider a homogeneous, collinear alloy at zero temperature. Its moment m per atom, in Bohr magnetons, is the number of majority electrons minus the number of minority electrons. Per atom, Z counts valence electrons, Nd majority d electrons and nsp majority sp electrons.

In Ni₁₋ₓCuₓ, x is the Cu fraction. Ni has 10 valence electrons and Cu has 11, and the majority d states are assumed full (Nd = 5). The count applies until the moment vanishes. The symbol mm is m₀, the moment of pure Ni, equal to twice its nsp.

For constant nsp, the moment vanishes at x = m₀; with xi = ξ = x/m₀, it is m = m₀(1 − ξ). If instead nsp drifts as m₀/2 + s·x with slope s, then m = m₀ − (1 − 2s)x.
-/

open Real

namespace SlaterPaulingElectronCountingForThe

/-- The majority count Nd + nsp minus the minority count Z − Nd − nsp equals the magnetic valence 2·Nd − Z plus 2·nsp. -/
theorem moment_eq_magnetic_valence_add_twice_sp_count (Z Nd nsp : ℝ) (hZ : 0 < Z) (hNd : 0 < Nd) (hnsp : 0 < nsp) :
    Nd + nsp - (Z - Nd - nsp) = 2 * Nd - Z + 2 * nsp := by
  ring

/-- For Ni₁₋ₓCuₓ with full majority d states, the moment, counted as twice the majority electrons minus the mean valence, equals 2·nsp − x. -/
theorem ni_cu_moment_eq_twice_sp_count_sub_cu_fraction (nsp x : ℝ) (hnsp : 0 < nsp) (hx : 0 < x) :
    2 * (5 + nsp) - (10 * (1 - x) + 11 * x) = 2 * nsp - x := by
  ring

/-- With five majority d electrons and nsp sp electrons of each spin, the number of minority d holes per atom in Ni₁₋ₓCuₓ is 2·nsp − x, the same as the moment. -/
theorem minority_d_holes_eq_moment (nsp x : ℝ) (hnsp : 0 < nsp) (hx : 0 < x) :
    5 - (10 * (1 - x) + 11 * x - 5 - 2 * nsp) = 2 * nsp - x := by
  ring

/-- The logarithmic derivative −ξ · d ln(1 − ξ)/dξ equals ξ/(1 − ξ). For 0 < ξ < 1, this is the sensitivity −d ln m/d ln x of the moment to composition at constant nsp. -/
theorem composition_sensitivity_eq_xi_div_one_sub_xi (xi : ℝ) (hxi : 0 < xi) (hne : 1 - xi ≠ 0) :
    (-xi) * deriv (fun xi ↦ log (1 - xi)) xi = xi / (1 - xi) := by
  have hder : HasDerivAt (fun xi ↦ log (1 - xi)) _ xi :=
    ((hasDerivAt_id' _).const_sub 1).log hne
  rw [hder.deriv]
  ring

/-- For positive ξ ≠ 1, the sensitivity expression ξ/(1 − ξ) equals the pole term 1/(1 − ξ) minus 1. -/
theorem composition_sensitivity_eq_pole_sub_one (xi : ℝ) (hxi : 0 < xi) (hne : 1 - xi ≠ 0) :
    xi / (1 - xi) = 1 / (1 - xi) - 1 := by
  field_simp
  ring

/-- When the majority sp count drifts with slope s = (1 − m₀)/2, the moment m₀ − (1 − 2s)x equals the simple dilution law m₀(1 − x). -/
theorem special_sp_drift_gives_simple_dilution (mm x : ℝ) (hmm : 0 < mm) (hx : 0 < x) :
    mm - (1 - 2 * ((1 - mm) / 2)) * x = mm * (1 - x) := by
  ring

end SlaterPaulingElectronCountingForThe
